import Mathlib

/-!
# Energy of a two-electron Hubbard dimer from the retarded cumulant

Two electrons of opposite spin occupy a Hubbard dimer at zero temperature, with hopping tt > 0 (matrix element −tt) and on-site repulsion uu > 0. The energy follows from the Galitskii–Migdal formula, to first order in the excitation spectrum β of the retarded cumulant (ħ = 1). In this formula each spectral peak below the chemical potential contributes half its weight times the sum of its energy and the orbital's one-body energy.

For an orbital empty in the static reference state, e1 is the one-body energy and s1 the static self-energy. A peak of β with strength g2 at frequency −w2, measured from e1 + s1, gives a satellite of weight p2 = g2/w2² at energy e1 + s1 − w2, assumed below the chemical potential.

The resulting dimer energy, taken as given here, is E = −2·tt + uu/2 − uu²/(16·tt).
-/

open Real

namespace EnergyOfATwoElectronHubbard

/-- For g2 > 0 and w2 > 0, the energy contribution p2·(2·e1 + s1 − w2)/2 of an empty orbital's satellite with weight p2 = g2/w2² equals the occupation term p2·(e1 + s1/2) minus g2/(2·w2). -/
theorem empty_orbital_satellite_energy_split (e1 s1 g2 w2 p2 : ℝ) (hg2 : 0 < g2) (hw2 : 0 < w2) (ep2 : p2 = g2 / w2 ^ 2) :
    p2 * (2 * e1 + s1 - w2) / 2 = p2 * (e1 + s1 / 2) - g2 / (2 * w2) := by
  subst ep2
  field_simp

/-- For positive uu and tt, the derivative of the dimer energy −2·tt + uu/2 − uu²/(16·tt) with respect to the hopping tt, at fixed repulsion uu, is −2 + uu²/(16·tt²). -/
theorem dimer_energy_derivative_wrt_hopping (uu tt : ℝ) (huu : 0 < uu) (htt : 0 < tt) :
    deriv (fun tt ↦ (-2) * tt + uu / 2 - uu ^ 2 / (16 * tt)) tt = (-2) + uu ^ 2 / (16 * tt ^ 2) := by
  have hder : HasDerivAt (fun tt ↦ (-2) * tt + uu / 2 - uu ^ 2 / (16 * tt)) _ tt :=
    (((hasDerivAt_id' _).const_mul (-2)).add_const (uu / 2)).fun_sub ((hasDerivAt_const _ (uu ^ 2)).fun_div ((hasDerivAt_id' _).const_mul 16) (by positivity))
  rw [hder.deriv]
  ring

end EnergyOfATwoElectronHubbard
